import Mathlib

/-!
# Steady copper diffusion through a liner behind a barrier with sparse pinholes

Copper diffuses steadily, with constant diffusivity D, through a liner 0 < z < d. An impermeable barrier at z = 0 has circular holes of radius a on a square lattice of spacing s, with nn = 1/s² holes per area. The concentration equals the solubility C on the holes and vanishes at z = d.

For one hole on a half-space, xi is the oblate spheroidal coordinate (zero on the hole), and 1 − 2 arctan(xi)/π is the normalised concentration. For the lattice, a Fourier component of the entering flux with lateral wavenumber G > 0 produces the concentration profile sinh(G(d − z))/(G cosh(Gd)) times its amplitude divided by D.

For a ≪ s ≪ d, the mean flux is approximately DC/(d + 1/(4·nn·a)), taken as given here. Dividing by the barrier-free flux DC/d gives the sparse-hole transmission. The open area fraction is nn·π·a².
-/

open Real

namespace SteadyCopperDiffusionThroughALiner

/-- For xi > 0, the derivative of the single-hole concentration 1 − 2 arctan(xi)/π with respect to xi, multiplied by 1 + xi², equals the constant −2/π. -/
theorem single_hole_profile_weighted_slope_constant (xi : ℝ) (hxi : 0 < xi) :
    (1 + xi ^ 2) * deriv (fun xi ↦ 1 - 2 * arctan xi / π) xi = (-2) / π := by
  have hder : HasDerivAt (fun xi ↦ 1 - 2 * arctan xi / π) _ xi :=
    (((hasDerivAt_id' _).arctan.const_mul 2).div_const π).const_sub 1
  rw [hder.deriv]
  field_simp

/-- Minus the z-derivative of the Fourier profile sinh(G(d − z))/(G cosh(Gd)) equals 1 at the barrier plane z = 0. -/
theorem fourier_profile_slope_at_barrier (d G : ℝ) (hd : 0 < d) (hG : 0 < G) :
    -deriv (fun z ↦ sinh (G * (d - z)) / (G * cosh (G * d))) 0 = 1 := by
  have hder : HasDerivAt (fun z ↦ sinh (G * (d - z)) / (G * cosh (G * d))) _ 0 :=
    (((hasDerivAt_id' _).const_sub d).const_mul G).sinh.div_const (G * cosh (G * d))
  rw [hder.deriv]
  field_simp
  ring

/-- At the barrier plane z = 0, the Fourier profile takes the value tanh(Gd)/G. -/
theorem fourier_profile_value_at_barrier (d G : ℝ) (hd : 0 < d) (hG : 0 < G) :
    sinh (G * (d - 0)) / (G * cosh (G * d)) = tanh (G * d) / G := by
  simp only [Real.sinh_eq, Real.cosh_eq, Real.tanh_eq_sinh_div_cosh]
  field_simp
  ring

/-- The sparse-hole transmission d/(d + 1/(4·nn·a)) equals x/(1 + x), where x = 4·nn·a·d. -/
theorem sparse_hole_transmission_in_single_group (a d nn : ℝ) (ha : 0 < a) (hd : 0 < d) (hnn : 0 < nn) :
    d / (d + 1 / (4 * nn * a)) = 4 * nn * a * d / (1 + 4 * nn * a * d) := by
  field_simp
  ring

/-- The sparse-hole transmission divided by the open area fraction φ = nn·π·a² equals 1/(φ + πa/(4d)). -/
theorem sparse_hole_transmission_over_open_fraction (a d nn : ℝ) (ha : 0 < a) (hd : 0 < d) (hnn : 0 < nn) :
    d / (d + 1 / (4 * nn * a)) / (nn * π * a ^ 2) = 1 / (nn * π * a ^ 2 + π * a / (4 * d)) := by
  field_simp

/-- At the hole spacing s = 2√(a·d), the sparse-hole transmission d/(d + s²/(4a)) equals one half. -/
theorem sparse_hole_transmission_half_at_crossover_spacing (a d : ℝ) (ha : 0 < a) (hd : 0 < d) :
    d / (d + (2 * √(a * d)) ^ 2 / (4 * a)) = 1 / 2 := by
  field_simp
  rw [Real.sq_sqrt (by positivity)]
  ring

end SteadyCopperDiffusionThroughALiner
